import Mathlib

/-!
# Thomas–Fermi surface accumulation layer: profile length and first integral

Electrons accumulate at a semiconductor surface, treated at zero temperature in the Thomas–Fermi mean-field approximation, with one isotropic parabolic band and two spin states. Eb is the downward band bending at the surface (an energy), ms the effective mass, hb the reduced Planck constant, ep the absolute permittivity and q the elementary charge.

The local Fermi energy U, the Fermi level's height above the band edge at depth z, obeys Poisson's equation d²U/dz² = A(U^(3/2) − μ^(3/2)), where A = q²(2·ms)^(3/2)/(3π²·ep·hb³) and μ is the bulk Fermi energy set by uniform, fully ionised donors. For an empty bulk (μ = 0) the profile is U = Eb·(z₀/(z + z₀))⁴, with profile length z₀ given by z₀² = 20/(A√Eb). For a doped bulk, u = U/Eb and r = μ/Eb are the reduced local and bulk Fermi energies. All variables in the theorems are positive.
-/

open Real

namespace ThomasFermiSurfaceAccumulationLayerProfile

/-- Inserting the Thomas–Fermi constant A into the squared profile length 20/(A√Eb) gives 60π²·ep·hb³/(q²(2·ms)^(3/2)√Eb). -/
theorem profile_length_squared_in_material_parameters (Eb ms hb ep q : ℝ) (hEb : 0 < Eb) (hms : 0 < ms) (hhb : 0 < hb) (hep : 0 < ep)
    (hq : 0 < q) :
    20 / (q ^ 2 * (√(2 * ms)) ^ 3 / (3 * π ^ 2 * ep * hb ^ 3) * √Eb) = 60 * π ^ 2 * ep * hb ^ 3 / (q ^ 2 * (√(2 * ms)) ^ 3 * √Eb) := by
  field_simp
  ring

/-- For a doped bulk, the expression (2/5)(u^(5/2) − r^(5/2)) − r^(3/2)(u − r) has derivative u^(3/2) − r^(3/2) with respect to u at fixed r. This derivative is the source term of Poisson's equation in reduced form. -/
theorem doped_first_integral_term_derivative_eq_poisson_source (u r : ℝ) (hu : 0 < u) (hr : 0 < r) :
    deriv (fun u ↦ 2 / 5 * ((√u) ^ 5 - (√r) ^ 5) - (√r) ^ 3 * (u - r)) u = (√u) ^ 3 - (√r) ^ 3 := by
  have hder : HasDerivAt (fun u ↦ 2 / 5 * ((√u) ^ 5 - (√r) ^ 5) - (√r) ^ 3 * (u - r)) _ u :=
    (((((hasDerivAt_id' _).sqrt (by positivity)).fun_pow 5).sub_const ((√r) ^ 5)).const_mul (2 / 5)).fun_sub (((hasDerivAt_id' _).sub_const r).const_mul ((√r) ^ 3))
  rw [hder.deriv]
  field_simp
  ring

end ThomasFermiSurfaceAccumulationLayerProfile
